import Mathlib

/-!
# Motion of a displacively excited phonon

A light pulse at time t = 0 suddenly shifts the equilibrium value of an atomic coordinate in a crystal by Δ. The displacement u starts from rest at zero and obeys the underdamped oscillator equation ü + 2γu̇ + ω₀²u = ω₀²Δ. If the excitation decays at rate β, the Δ on the right is replaced by Δ·exp(−βt). The theorems concern the closed-form expressions for u/Δ in these two cases, which are taken as given.

In the theorems, t is the time since the pulse, g is the amplitude damping rate γ, W is the damped angular frequency Ω = √(ω₀² − γ²), ww is the squared undamped angular frequency ω₀² = W² + g², and b is the decay rate β of the excitation.
-/

open Real

namespace MotionOfADisplacivelyExcitedPhonon

/-- For a constant shift of the equilibrium, the relative displacement u/Δ = 1 − exp(−γt)·(cos Ωt + (γ/Ω) sin Ωt) has the time derivative (ω₀²/Ω)·exp(−γt)·sin Ωt for t > 0. -/
theorem velocity_after_sudden_shift_is_damped_sine (t g W ww : ℝ) (ht : 0 < t) (hg : 0 < g) (hW : 0 < W) (eww : ww = W ^ 2 + g ^ 2) :
    deriv (fun t ↦ 1 - exp ((-g) * t) * (cos (W * t) + g / W * sin (W * t))) t = ww / W * exp ((-g) * t) * sin (W * t) := by
  subst eww
  have hder : HasDerivAt (fun t ↦ 1 - exp ((-g) * t) * (cos (W * t) + g / W * sin (W * t))) _ t :=
    (((hasDerivAt_id' _).const_mul (-g)).exp.fun_mul (((hasDerivAt_id' _).const_mul W).cos.fun_add (((hasDerivAt_id' _).const_mul W).sin.const_mul (g / W)))).const_sub 1
  rw [hder.deriv]
  field_simp
  ring

/-- For a decaying excitation, the relative displacement u/Δ = ω₀²/(Ω² + (β − γ)²)·[exp(−βt) − exp(−γt)·(cos Ωt − ((β − γ)/Ω) sin Ωt)] is zero at t = 0. -/
theorem displacement_for_decaying_excitation_starts_at_zero (g W b : ℝ) (hg : 0 < g) (hW : 0 < W) (hb : 0 < b) (hne : W ^ 2 + (b - g) ^ 2 ≠ 0) :
    (W ^ 2 + g ^ 2) / (W ^ 2 + (b - g) ^ 2) * (exp ((-b) * 0) - exp ((-g) * 0) * (cos (W * 0) - (b - g) / W * sin (W * 0))) = 0 := by
  norm_num

end MotionOfADisplacivelyExcitedPhonon
